import Mathlib

/-!
# Carrier profile at the layer edges of a PiN rectifier

A lightly doped layer lies between a P⁺ region on its left and an N⁺ region on its right. It carries a steady one-dimensional current in high-level injection, with equal electron and hole concentrations. Mobilities and carrier lifetime are constant, the Einstein relations hold, and the end regions take up no minority current.

Dn and Dp are the diffusion coefficients of electrons and holes, Ls is the ambipolar diffusion length, jj the current density towards the N⁺ region and q0 the elementary charge. The position xx is measured from the middle of the layer, and yy is half the layer width divided by Ls, so the layer ends at xx = ±yy·Ls. The mobility contrast bb is (Dn − Dp)/(Dn + Dp), taken as positive. Concentrations are scaled by jj·Ls/(2·q0·Da), where Da = 2·Dn·Dp/(Dn + Dp).
-/

open Real

namespace CarrierProfileAtTheLayerEdges

/-- At the layer edge next to the N⁺ region, the derivative of the carrier concentration profile with respect to position is jj/(2·q0·Dn). -/
theorem carrier_profile_slope_at_n_edge (Dn Dp Ls jj q0 yy : ℝ) (hDn : 0 < Dn) (hDp : 0 < Dp) (hLs : 0 < Ls) (hjj : 0 < jj)
    (hq0 : 0 < q0) (hyy : 0 < yy) :
    deriv (fun xx ↦ jj * Ls / (2 * q0 * (2 * Dn * Dp / (Dn + Dp))) * (cosh (xx / Ls) / sinh yy - (Dn - Dp) / (Dn + Dp) * sinh (xx / Ls) / cosh yy)) (yy * Ls) = jj / (2 * q0 * Dn) := by
  have hder : HasDerivAt (fun xx ↦ jj * Ls / (2 * q0 * (2 * Dn * Dp / (Dn + Dp))) * (cosh (xx / Ls) / sinh yy - (Dn - Dp) / (Dn + Dp) * sinh (xx / Ls) / cosh yy)) _ (yy * Ls) :=
    ((((hasDerivAt_id' _).div_const Ls).cosh.div_const (sinh yy)).fun_sub ((((hasDerivAt_id' _).div_const Ls).sinh.const_mul ((Dn - Dp) / (Dn + Dp))).div_const (cosh yy))).const_mul (jj * Ls / (2 * q0 * (2 * Dn * Dp / (Dn + Dp))))
  rw [hder.deriv]
  field_simp
  ring

/-- The product of the scaled carrier concentrations at the two layer edges, 1/tanh yy − bb·tanh yy and 1/tanh yy + bb·tanh yy, equals (1 − bb²·tanh⁴ yy)/tanh² yy. -/
theorem product_of_scaled_edge_concentrations (yy bb : ℝ) (hyy : 0 < yy) (hbb : 0 < bb) :
    (1 / tanh yy - bb * tanh yy) * (1 / tanh yy + bb * tanh yy) = (1 - bb ^ 2 * (tanh yy) ^ 4) / (tanh yy) ^ 2 := by
  field_simp
  ring

end CarrierProfileAtTheLayerEdges
